import Mathlib

/-!
# Phonon occupation and heat capacity with resonant two-level systems

Phonons in an isotropic elastic solid carry heat and are scattered resonantly by tunnelling two-level systems. These systems are in equilibrium at the local temperature, and their level splitting at resonance equals the phonon energy.

The occupation probabilities of the lower and upper level at resonance are pd and pu. The reduced Planck constant is hb, the Boltzmann constant ks, the temperature Ts and the angular frequency of the phonon ws. The phonon energy divided by the thermal energy, hb·ws/(ks·Ts), is written x or xx. The conductivity is an integral over this ratio, and its integrand contains cosh(x/2)/sinh³(x/2).
-/

open Real

namespace PhononOccupationAndHeatCapacityWith

/-- The occupation probability of the upper level, divided by the lower-level probability minus the upper-level one, equals the Bose–Einstein occupation 1/(eˣ − 1). -/
theorem bose_einstein_occupation_from_level_populations (x pd pu : ℝ) (hx : 0 < x) (hne : pd - pu ≠ 0) (hne1 : exp x - 1 ≠ 0)
    (epd : pd = exp x / (exp x + 1)) (epu : pu = 1 / (exp x + 1)) :
    pu / (pd - pu) = 1 / (exp x - 1) := by
  subst epu epd
  field_simp

/-- The phonon energy times the temperature derivative of the Bose–Einstein occupation at fixed frequency, which is the heat capacity of one mode, equals ks·xx²·exp(xx)/(exp(xx) − 1)². -/
theorem phonon_mode_heat_capacity (hb ks Ts ws xx : ℝ) (hhb : 0 < hb) (hks : 0 < ks) (hTs : 0 < Ts) (hws : 0 < ws)
    (hne : exp (hb * ws / (ks * Ts)) - 1 ≠ 0) (hne1 : (exp xx - 1) ^ 2 ≠ 0)
    (exx : xx = hb * ws / (ks * Ts)) :
    hb * ws * deriv (fun Ts ↦ 1 / (exp (hb * ws / (ks * Ts)) - 1)) Ts = ks * xx ^ 2 * exp xx / (exp xx - 1) ^ 2 := by
  subst exx
  have hder : HasDerivAt (fun Ts ↦ 1 / (exp (hb * ws / (ks * Ts)) - 1)) _ Ts :=
    (hasDerivAt_const _ 1).fun_div (((hasDerivAt_const _ (hb * ws)).fun_div ((hasDerivAt_id' _).const_mul ks) (by positivity)).exp.sub_const 1) hne
  rw [hder.deriv]
  ring

/-- For positive x, the derivative of −1/sinh²(x/2) with respect to x is cosh(x/2)/sinh³(x/2). -/
theorem deriv_neg_inv_sinh_sq_half (x : ℝ) (hx : 0 < x) :
    deriv (fun x ↦ (-1) / (sinh (x / 2)) ^ 2) x = cosh (x / 2) / (sinh (x / 2)) ^ 3 := by
  have hder : HasDerivAt (fun x ↦ (-1) / (sinh (x / 2)) ^ 2) _ x :=
    (hasDerivAt_const _ (-1)).fun_div (((hasDerivAt_id' _).div_const 2).sinh.fun_pow 2) (by positivity)
  rw [hder.deriv]
  field_simp
  ring

end PhononOccupationAndHeatCapacityWith
